import Mathlib

/-!
# Thermal stresses at the rim of a wafer heated through its edge

A wafer, modelled as a thin, free, elastically isotropic disc of radius R, is heated through its rim. Its thermal diffusivity κ, expansion coefficient α and Young's modulus E are constant. When the mean temperature T rises at the rate Ṫ, the quasi-steady temperature at distance r from the centre is T + δ(2r²/R² − 1), with δ = ṪR²/(8κ). The resulting stresses, with tension positive, are taken as given: the radial stress is σ_r = (αEδ/2)(1 − r²/R²) and the hoop stress is σ_θ = (αEδ/2)(1 − 3r²/R²). The theorems evaluate these expressions at the rim, r = R. In them, Rs is the radius R, aE is the product αE, and d is δ, the excess of the rim temperature over the mean temperature. All three are positive.
-/

open Real

namespace ThermalStressesAtTheRimOf

/-- At the rim, r = R, the radial stress (αEδ/2)(1 − r²/R²) is zero. -/
theorem radial_stress_vanishes_at_rim (Rs aE d : ℝ) (hRs : 0 < Rs) (haE : 0 < aE) (hd : 0 < d) :
    aE * d / 2 * (1 - Rs ^ 2 / Rs ^ 2) = 0 := by
  field_simp
  ring

/-- At the rim, r = R, the hoop stress (αEδ/2)(1 − 3r²/R²) equals −αEδ, a compression of magnitude αEδ. -/
theorem hoop_stress_at_rim (Rs aE d : ℝ) (hRs : 0 < Rs) (haE : 0 < aE) (hd : 0 < d) :
    aE * d / 2 * (1 - 3 * Rs ^ 2 / Rs ^ 2) = (-aE) * d := by
  field_simp
  ring

end ThermalStressesAtTheRimOf
